import Mathlib

/-!
# Steady silicon etch yield with Cl and Br competing for surface sites

Cl (suffix a) and Br (suffix b) compete for identical sites on silicon, stick only on vacant ones, and leave with silicon under ion impact at rates proportional to coverage. Their fluxes blend linearly with the HBr fraction f of a Cl₂/HBr feed. Ya, Yb are full-coverage yields (silicon atoms per ion); Aa, Ab are pure-gas ratios of bare-surface adsorption flux to full-surface halogen removal flux. With ion flux and coefficients fixed, Ym = Nm/Dm is the mixture's steady yield, 1/Dm the vacant fraction, ypa, ypb the pure-gas yields, and wm the weight of ypb.

The last two theorems take equal Ya, Yb and a varying ion flux (2−f)G/Ya. Sticking probability times pure-gas flux, divided by halogen atoms per removed silicon, is G for Cl and 2G for Br. There asum sums both adsorption-to-removal ratios in the mixture; Rvar is the silicon removal flux divided by G.
-/

open Real

namespace SteadySiliconEtchYieldWithCl

/-- The steady yield of the mixture is (1 − wm) times the yield in pure Cl₂ plus wm times the yield in pure HBr, with wm = f(1 + Ab)/((1 − f)(1 + Aa) + f(1 + Ab)). -/
theorem mixture_yield_eq_weighted_pure_gas_yields (Ya Yb Aa Ab f Dm Nm Ym wm ypa ypb : ℝ) (hYa : 0 < Ya) (hYb : 0 < Yb) (hAa : 0 < Aa)
    (hAb : 0 < Ab) (hf : 0 < f) (hne : Dm ≠ 0) (hne1 : (1 - f) * (1 + Aa) + f * (1 + Ab) ≠ 0)
    (eDm : Dm = 1 + (1 - f) * Aa + f * Ab) (eNm : Nm = (1 - f) * Ya * Aa + f * Yb * Ab)
    (eYm : Ym = Nm / Dm) (ewm : wm = f * (1 + Ab) / ((1 - f) * (1 + Aa) + f * (1 + Ab)))
    (eypa : ypa = Ya * Aa / (1 + Aa)) (eypb : ypb = Yb * Ab / (1 + Ab)) :
    Ym = (1 - wm) * ypa + wm * ypb := by
  subst eypb eypa ewm eYm eNm eDm
  field_simp
  ring

/-- With the yield's denominator Dm = 1 + (1 − f)Aa + f·Ab taken as a function of the HBr fraction f, the derivative of f/((1 + Aa)Dm) with respect to f is 1/Dm². -/
theorem deriv_fraction_over_denominator_eq_inv_sq (Aa Ab f Dm : ℝ) (hAa : 0 < Aa) (hAb : 0 < Ab) (hf : 0 < f)
    (hne : (1 + Aa) * (1 + (1 - f) * Aa + f * Ab) ≠ 0) (hne1 : Dm ^ 2 ≠ 0)
    (eDm : Dm = 1 + (1 - f) * Aa + f * Ab) :
    deriv (fun f ↦ f / ((1 + Aa) * (1 + (1 - f) * Aa + f * Ab))) f = 1 / Dm ^ 2 := by
  subst eDm
  have hder : HasDerivAt (fun f ↦ f / ((1 + Aa) * (1 + (1 - f) * Aa + f * Ab))) _ f :=
    (hasDerivAt_id' _).fun_div ((((((hasDerivAt_id' _).const_sub 1).mul_const Aa).const_add 1).fun_add ((hasDerivAt_id' _).mul_const Ab)).const_mul (1 + Aa)) hne
  rw [hder.deriv]
  field_simp
  ring

/-- The weight of the pure-HBr yield satisfies wm(1 − f)(1 + Aa) = (1 − wm)f(1 + Ab). This is the cross-multiplied form of wm/(1 − wm) = ((1 + Ab)/(1 + Aa))·f/(1 − f). -/
theorem weight_odds_relation (Aa Ab f wm : ℝ) (hAa : 0 < Aa) (hAb : 0 < Ab) (hf : 0 < f)
    (hne : (1 - f) * (1 + Aa) + f * (1 + Ab) ≠ 0)
    (ewm : wm = f * (1 + Ab) / ((1 - f) * (1 + Aa) + f * (1 + Ab))) :
    wm * (1 - f) * (1 + Aa) = (1 - wm) * f * (1 + Ab) := by
  subst ewm
  field_simp
  ring

/-- At the HBr fraction f = (1 + Aa)/(2 + Aa + Ab), the weight of the pure-HBr yield is 1/2. -/
theorem weight_eq_half_at_composition (Aa Ab : ℝ) (hAa : 0 < Aa) (hAb : 0 < Ab)
    (hne : (1 - (1 + Aa) / (2 + Aa + Ab)) * (1 + Aa) + (1 + Aa) / (2 + Aa + Ab) * (1 + Ab) ≠ 0) :
    (1 + Aa) / (2 + Aa + Ab) * (1 + Ab) / ((1 - (1 + Aa) / (2 + Aa + Ab)) * (1 + Aa) + (1 + Aa) / (2 + Aa + Ab) * (1 + Ab)) = 1 / 2 := by
  grind

/-- In the example with an ion flux proportional to 2 − f, where asum = (1 − f)/(2 − f) + 2f/(2 − f), the scaled etch rate Rvar = (2 − f)·asum/(1 + asum) equals (2 − f)(1 + f)/3. -/
theorem varying_ion_flux_rate_eq_product (f asum Rvar : ℝ) (hf : 0 < f) (hne : 2 - f ≠ 0) (hne1 : 1 + asum ≠ 0)
    (easum : asum = (1 - f) / (2 - f) + 2 * f / (2 - f))
    (eRvar : Rvar = (2 - f) * asum / (1 + asum)) :
    Rvar = (2 - f) * (1 + f) / 3 := by
  subst eRvar easum
  field_simp
  ring

/-- In the same example, the scaled etch rate equals 3/4 − (f − 1/2)²/3, a downward parabola with its vertex at f = 1/2 and height 3/4. -/
theorem varying_ion_flux_rate_eq_downward_parabola (f asum Rvar : ℝ) (hf : 0 < f) (hne : 2 - f ≠ 0) (hne1 : 1 + asum ≠ 0)
    (easum : asum = (1 - f) / (2 - f) + 2 * f / (2 - f))
    (eRvar : Rvar = (2 - f) * asum / (1 + asum)) :
    Rvar = 3 / 4 - (f - 1 / 2) ^ 2 / 3 := by
  subst eRvar easum
  field_simp
  ring

end SteadySiliconEtchYieldWithCl
